import Mathlib

/-!
# Clausius–Mossotti permittivity and its temperature derivative

A dielectric contains N identical nonpolar molecules per volume, each with linear, isotropic polarizability α. For cubic or isotropic surroundings, the Lorentz local field E + P/(3ε₀), with macroscopic field E and polarization P, leads to the Clausius–Mossotti relation (ε − 1)/(ε + 2) = x. Here ε is the relative permittivity and x = Nα/(3ε₀) in SI units.

In the first theorem, y is the parameter x. In the second, t is the temperature and b is the volume thermal expansivity at constant pressure. Both b and α are taken independent of temperature, so x varies as XT = y·exp(−b·t). There y is the prefactor, the value of x extrapolated to t = 0, and eX = (1 + 2·XT)/(1 − XT) is the relative permittivity at temperature t.
-/

open Real

namespace ClausiusMossottiPermittivityAndItsTemperature

/-- For y > 0 and nonzero denominators, the permittivity ε = (1 + 2y)/(1 − y) satisfies the Clausius–Mossotti relation (ε − 1)/(ε + 2) = y. -/
theorem permittivity_solves_clausius_mossotti (y : ℝ) (hy : 0 < y) (hne : (1 + 2 * y) / (1 - y) + 2 ≠ 0) (hne1 : 1 - y ≠ 0) :
    ((1 + 2 * y) / (1 - y) - 1) / ((1 + 2 * y) / (1 - y) + 2) = y := by
  field_simp
  ring

/-- If the Clausius–Mossotti parameter varies with temperature as XT = y·exp(−b·t), with y, b and t positive and XT ≠ 1, the permittivity eX = (1 + 2·XT)/(1 − XT) has temperature derivative −b·(eX − 1)(eX + 2)/3. -/
theorem permittivity_temperature_derivative (y b t XT eX : ℝ) (hy : 0 < y) (hb : 0 < b) (ht : 0 < t) (hne : 1 - XT ≠ 0)
    (hne1 : 1 - y * exp ((-b) * t) ≠ 0) (eXT : XT = y * exp ((-b) * t))
    (eeX : eX = (1 + 2 * XT) / (1 - XT)) :
    deriv (fun t ↦ (1 + 2 * (y * exp ((-b) * t))) / (1 - y * exp ((-b) * t))) t = (-b) * (eX - 1) * (eX + 2) / 3 := by
  subst eeX eXT
  have hder : HasDerivAt (fun t ↦ (1 + 2 * (y * exp ((-b) * t))) / (1 - y * exp ((-b) * t))) _ t :=
    (((((hasDerivAt_id' _).const_mul (-b)).exp.const_mul y).const_mul 2).const_add 1).fun_div ((((hasDerivAt_id' _).const_mul (-b)).exp.const_mul y).const_sub 1) hne1
  rw [hder.deriv]
  grind

end ClausiusMossottiPermittivityAndItsTemperature
